import Mathlib

/-!
# Steam oxidation of silicon: cylinder time step and flat oxide layer

Steam oxidises rigid silicon at rest; the oxide is incompressible. Per unit area and time, ka times the dissolved water concentration at the silicon–oxide interface reacts; nn is the number of water molecules reacted per unit volume of oxide made.

A long silicon cylinder has silicon radius ri and outer oxide radius ro. The new oxide leaves the interface at relative speed w, bb is the oxide volume made per silicon volume consumed, and dt is the time step.

In a flat oxide layer, water has diffusion coefficient dd and a quasi-steady profile. Its concentration is ca at the interface and prof at distance y from it into the oxide. For dilute water, held at concentration cs at the outer surface, xt is the oxide thickness at time tt, starting from bare silicon.
-/

open Real

namespace SteamOxidationOfSiliconCylinderTime

/-- For an explicit time step on the cylinder using the radii at its start, the increase in oxide cross-section minus bb times the silicon cross-section consumed, all divided by π, equals (1 − 1/bb)·w²·dt²·((1 − 1/bb)·ri²/ro² + 1/bb). -/
theorem excess_oxide_area_of_explicit_step (w bb ri ro dt : ℝ) (hw : 0 < w) (hbb : 0 < bb) (hri : 0 < ri) (hro : 0 < ro)
    (hdt : 0 < dt) :
    (ro + (1 - 1 / bb) * w * ri * dt / ro) ^ 2 - (ri - w * dt / bb) ^ 2 - (ro ^ 2 - ri ^ 2) - bb * (ri ^ 2 - (ri - w * dt / bb) ^ 2) = (1 - 1 / bb) * w ^ 2 * dt ^ 2 * ((1 - 1 / bb) * ri ^ 2 / ro ^ 2 + 1 / bb) := by
  field_simp
  ring

/-- The exponential concentration profile satisfies the steady flux equation in the frame of the interface: diffusion towards the interface minus transport away with the oxide equals the reaction rate ka·ca per unit area. -/
theorem water_profile_satisfies_flux_balance (ka ca y dd nn prof : ℝ) (hka : 0 < ka) (hca : 0 < ca) (hy : 0 < y) (hdd : 0 < dd)
    (hnn : 0 < nn) (eprof : prof = (nn + ca) * exp (ka * ca * y / (nn * dd)) - nn) :
    dd * deriv (fun y ↦ (nn + ca) * exp (ka * ca * y / (nn * dd)) - nn) y - ka * ca / nn * prof = ka * ca := by
  subst eprof
  have hder : HasDerivAt (fun y ↦ (nn + ca) * exp (ka * ca * y / (nn * dd)) - nn) _ y :=
    ((((hasDerivAt_id' _).const_mul (ka * ca)).div_const (nn * dd)).exp.const_mul (nn + ca)).sub_const nn
  rw [hder.deriv]
  field_simp
  ring

/-- The square-root formula for the oxide thickness satisfies the dilute growth equation: the growth rate times (1 + ka·xt/dd) equals ka·cs/nn. -/
theorem oxide_thickness_satisfies_growth_equation (ka tt dd nn cs xt : ℝ) (hka : 0 < ka) (htt : 0 < tt) (hdd : 0 < dd) (hnn : 0 < nn)
    (hcs : 0 < cs) (ext : xt = dd / ka * (√(1 + 2 * ka ^ 2 * cs * tt / (nn * dd)) - 1)) :
    deriv (fun tt ↦ dd / ka * (√(1 + 2 * ka ^ 2 * cs * tt / (nn * dd)) - 1)) tt * (1 + ka * xt / dd) = ka * cs / nn := by
  subst ext
  have hder : HasDerivAt (fun tt ↦ dd / ka * (√(1 + 2 * ka ^ 2 * cs * tt / (nn * dd)) - 1)) _ tt :=
    ((((((hasDerivAt_id' _).const_mul (2 * ka ^ 2 * cs)).div_const (nn * dd)).const_add 1).sqrt (by positivity)).sub_const 1).const_mul (dd / ka)
  rw [hder.deriv]
  field_simp
  ring

end SteamOxidationOfSiliconCylinderTime
